import Mathlib

/-!
# Cutoff level of a memory cell written through an n-channel transistor

An n-channel transistor charges a memory cell from a bitline. Potentials are measured from ground: P at the gate (wordline), −b at the uniformly doped body, v in the channel. The flat-band voltage is fb, the body factor gs, and f the surface potential at the onset of inversion without source-to-body voltage. In an inverted channel the band bending is taken as f + v + b. D is P minus the threshold at zero source-to-body voltage. At the cutoff level of the cell the mobile charge at its end of the channel vanishes; usy is the square root of the band bending there.

For a cutoff below the bitline level, y0 is the cell's remaining distance to cutoff at a late time t = 0. Mobility times channel width times gate capacitance per area, divided by channel length and storage capacitance, is r; n is 1 + gs/(2·usy). Leakage is neglected.
-/

open Real

namespace CutoffLevelOfAMemoryCell

/-- The gate-to-body voltage minus the flat-band voltage, the band bending and the depletion-charge term equals the gate potential minus the channel potential and the threshold voltage. This threshold is fb + f + gs·√f plus the body-effect term gs·(√(f + v + b) − √f). -/
theorem voltage_balance_eq_gate_overdrive (v P fb f b gs : ℝ) (hv : 0 < v) (hP : 0 < P) (hfb : 0 < fb) (hf : 0 < f) (hb : 0 < b)
    (hgs : 0 < gs) :
    P + b - fb - (f + v + b) - gs * √(f + v + b) = P - v - (fb + f + gs * √f) - gs * (√(f + v + b) - √f) := by
  ring

/-- With a body factor of zero, the closed formula for the cutoff level gives the wordline potential minus the fixed threshold. -/
theorem cutoff_level_of_zero_body_factor (f b D : ℝ) (hf : 0 < f) (hb : 0 < b) (hD : 0 < D) :
    ((-0) / 2 + √(0 ^ 2 / 4 + D + 0 * √f + f + b)) ^ 2 - f - b = D := by
  grind

/-- The derivative of the cutoff level with respect to D, the wordline potential minus the zero-bias threshold, is 2·usy/(2·usy + gs). -/
theorem deriv_cutoff_level_wrt_wordline_minus_threshold (f b gs D usy : ℝ) (hf : 0 < f) (hb : 0 < b) (hgs : 0 < gs) (hD : 0 < D)
    (hne : 2 * usy + gs ≠ 0) (eusy : usy = (-gs) / 2 + √(gs ^ 2 / 4 + D + gs * √f + f + b)) :
    deriv (fun D ↦ ((-gs) / 2 + √(gs ^ 2 / 4 + D + gs * √f + f + b)) ^ 2 - f - b) D = 2 * usy / (2 * usy + gs) := by
  subst eusy
  have hder : HasDerivAt (fun D ↦ ((-gs) / 2 + √(gs ^ 2 / 4 + D + gs * √f + f + b)) ^ 2 - f - b) _ D :=
    (((((((((hasDerivAt_id' _).const_add (gs ^ 2 / 4)).add_const (gs * √f)).add_const f).add_const b).sqrt (by positivity)).const_add ((-gs) / 2)).fun_pow 2).sub_const f).sub_const b
  rw [hder.deriv]
  ring

/-- The derivative of the cutoff level with respect to b, the magnitude of the negative body potential, is −gs/(2·usy + gs). -/
theorem deriv_cutoff_level_wrt_body_bias (f b gs D usy : ℝ) (hf : 0 < f) (hb : 0 < b) (hgs : 0 < gs) (hD : 0 < D)
    (hne : 2 * usy + gs ≠ 0) (eusy : usy = (-gs) / 2 + √(gs ^ 2 / 4 + D + gs * √f + f + b)) :
    deriv (fun b ↦ ((-gs) / 2 + √(gs ^ 2 / 4 + D + gs * √f + f + b)) ^ 2 - f - b) b = (-gs) / (2 * usy + gs) := by
  subst eusy
  have hder : HasDerivAt (fun b ↦ ((-gs) / 2 + √(gs ^ 2 / 4 + D + gs * √f + f + b)) ^ 2 - f - b) _ b :=
    ((((((hasDerivAt_id' _).const_add (gs ^ 2 / 4 + D + gs * √f + f)).sqrt (by positivity)).const_add ((-gs) / 2)).fun_pow 2).sub_const f).fun_sub (hasDerivAt_id' _)
  rw [hder.deriv]
  field_simp
  ring

/-- The remainder y(t) = y0/(1 + r·n·y0·t/2) satisfies the late-time rate equation dy/dt = −(r·n/2)·y². -/
theorem remainder_to_cutoff_satisfies_quadratic_decay (t r n y0 : ℝ) (ht : 0 < t) (hr : 0 < r) (hn : 0 < n) (hy0 : 0 < y0) :
    deriv (fun t ↦ y0 / (1 + r * n * y0 * t / 2)) t = (-r) * n / 2 * (y0 / (1 + r * n * y0 * t / 2)) ^ 2 := by
  have hder : HasDerivAt (fun t ↦ y0 / (1 + r * n * y0 * t / 2)) _ t :=
    (hasDerivAt_const _ y0).fun_div ((((hasDerivAt_id' _).const_mul (r * n * y0)).div_const 2).const_add 1) (by positivity)
  rw [hder.deriv]
  field_simp
  ring

end CutoffLevelOfAMemoryCell
